import Mathlib

/-!
# Sensitivity of a bus's coupling capacitance and spacing saving to voltage and energy readings

A wide model bus has parallel wires at twice the minimum spacing, each with capacitance C_g to ground and C_c to each nearest neighbour. The wires switch simultaneously between 0 and the supply voltage v and settle within each cycle. The supply energies per wire per cycle, with a pattern-independent background E₀, are xP = E₀+C_g·v²/2 for in-phase toggling, xA = E₀+(C_g+4C_c)v²/2 for antiphase toggling, and xR = E₀+(C_g+2C_c)v²/4 for independent equiprobable bits. Hence C_c = (xA−xP)/(2v²).

Assume C_c varies inversely with the gap while C_g stays fixed. Doubling the gap from minimum spacing then saves the fraction fx = 2C_c/(C_g+4C_c) = (xA−xP)/Dx of the random-data switching energy, where Dx = xP+3xA−4xR.

The theorems take these expressions as given and compute derivatives used in first-order error propagation. The voltage and readings are positive, and Dx is nonzero.
-/

open Real

namespace SensitivityOfABusSCoupling

/-- At fixed readings, the derivative of the inferred coupling capacitance (xA − xP)/(2v²) with respect to the supply voltage v, divided by that capacitance (assumed nonzero), is −2/v. -/
theorem coupling_capacitance_log_deriv_voltage (v xP xA : ℝ) (hv : 0 < v) (hxP : 0 < xP) (hxA : 0 < xA)
    (hne : (xA - xP) / (2 * v ^ 2) ≠ 0) :
    deriv (fun v ↦ (xA - xP) / (2 * v ^ 2)) v / ((xA - xP) / (2 * v ^ 2)) = (-2) / v := by
  have hder : HasDerivAt (fun v ↦ (xA - xP) / (2 * v ^ 2)) _ v :=
    (hasDerivAt_const _ (xA - xP)).fun_div (((hasDerivAt_id' _).fun_pow 2).const_mul 2) (by positivity)
  rw [hder.deriv]
  grind

/-- The derivative of the saved fraction fx with respect to the in-phase reading xP, with the other two readings fixed, is −(1 + fx)/Dx. -/
theorem saved_fraction_deriv_in_phase_reading (xP xA xR Dx fx : ℝ) (hxP : 0 < xP) (hxA : 0 < xA) (hxR : 0 < xR) (hne : Dx ≠ 0)
    (hne1 : xP + 3 * xA - 4 * xR ≠ 0) (eDx : Dx = xP + 3 * xA - 4 * xR)
    (efx : fx = (xA - xP) / Dx) :
    deriv (fun xP ↦ (xA - xP) / (xP + 3 * xA - 4 * xR)) xP = (-(1 + fx)) / Dx := by
  subst efx eDx
  have hder : HasDerivAt (fun xP ↦ (xA - xP) / (xP + 3 * xA - 4 * xR)) _ xP :=
    ((hasDerivAt_id' _).const_sub xA).fun_div (((hasDerivAt_id' _).add_const (3 * xA)).sub_const (4 * xR)) hne1
  rw [hder.deriv]
  field_simp
  ring

/-- The derivative of the saved fraction fx with respect to the antiphase reading xA, with the other two readings fixed, is (1 − 3fx)/Dx. -/
theorem saved_fraction_deriv_antiphase_reading (xP xA xR Dx fx : ℝ) (hxP : 0 < xP) (hxA : 0 < xA) (hxR : 0 < xR) (hne : Dx ≠ 0)
    (hne1 : xP + 3 * xA - 4 * xR ≠ 0) (eDx : Dx = xP + 3 * xA - 4 * xR)
    (efx : fx = (xA - xP) / Dx) :
    deriv (fun xA ↦ (xA - xP) / (xP + 3 * xA - 4 * xR)) xA = (1 - 3 * fx) / Dx := by
  subst efx eDx
  have hder : HasDerivAt (fun xA ↦ (xA - xP) / (xP + 3 * xA - 4 * xR)) _ xA :=
    ((hasDerivAt_id' _).sub_const xP).fun_div ((((hasDerivAt_id' _).const_mul 3).const_add xP).sub_const (4 * xR)) hne1
  rw [hder.deriv]
  field_simp

/-- The derivative of the saved fraction fx with respect to the random-data reading xR, with the other two readings fixed, is 4fx/Dx. -/
theorem saved_fraction_deriv_random_reading (xP xA xR Dx fx : ℝ) (hxP : 0 < xP) (hxA : 0 < xA) (hxR : 0 < xR) (hne : Dx ≠ 0)
    (hne1 : xP + 3 * xA - 4 * xR ≠ 0) (eDx : Dx = xP + 3 * xA - 4 * xR)
    (efx : fx = (xA - xP) / Dx) :
    deriv (fun xR ↦ (xA - xP) / (xP + 3 * xA - 4 * xR)) xR = 4 * fx / Dx := by
  subst efx eDx
  have hder : HasDerivAt (fun xR ↦ (xA - xP) / (xP + 3 * xA - 4 * xR)) _ xR :=
    (hasDerivAt_const _ (xA - xP)).fun_div (((hasDerivAt_id' _).const_mul 4).const_sub (xP + 3 * xA)) hne1
  rw [hder.deriv]
  field_simp
  ring

/-- The squares of the partial derivatives of the saved fraction fx with respect to the three readings xP, xA and xR sum to (2 − 4fx + 26fx²)/Dx². -/
theorem saved_fraction_sum_of_squared_derivs (xP xA xR Dx fx : ℝ) (hxP : 0 < xP) (hxA : 0 < xA) (hxR : 0 < xR) (hne : Dx ≠ 0)
    (hne1 : xP + 3 * xA - 4 * xR ≠ 0) (hne2 : Dx ^ 2 ≠ 0) (eDx : Dx = xP + 3 * xA - 4 * xR)
    (efx : fx = (xA - xP) / Dx) :
    (deriv (fun xP ↦ (xA - xP) / (xP + 3 * xA - 4 * xR)) xP) ^ 2 + (deriv (fun xA ↦ (xA - xP) / (xP + 3 * xA - 4 * xR)) xA) ^ 2 + (deriv (fun xR ↦ (xA - xP) / (xP + 3 * xA - 4 * xR)) xR) ^ 2 = (2 - 4 * fx + 26 * fx ^ 2) / Dx ^ 2 := by
  subst efx eDx
  have hder1 : HasDerivAt (fun xP ↦ (xA - xP) / (xP + 3 * xA - 4 * xR)) _ xP :=
    ((hasDerivAt_id' _).const_sub xA).fun_div (((hasDerivAt_id' _).add_const (3 * xA)).sub_const (4 * xR)) hne1
  have hder2 : HasDerivAt (fun xA ↦ (xA - xP) / (xP + 3 * xA - 4 * xR)) _ xA :=
    ((hasDerivAt_id' _).sub_const xP).fun_div ((((hasDerivAt_id' _).const_mul 3).const_add xP).sub_const (4 * xR)) hne1
  have hder3 : HasDerivAt (fun xR ↦ (xA - xP) / (xP + 3 * xA - 4 * xR)) _ xR :=
    (hasDerivAt_const _ (xA - xP)).fun_div (((hasDerivAt_id' _).const_mul 4).const_sub (xP + 3 * xA)) hne1
  rw [hder1.deriv, hder2.deriv, hder3.deriv]
  field_simp
  ring

end SensitivityOfABusSCoupling
